import Mathlib

/-!
# Elastic energy of a biaxially strained rutile TiO₂ film with no normal stress

A crystalline rutile TiO₂ film is taken to be linearly elastic, with its c axis along the film normal. It has the same strain ep along both in-plane axes and a strain ez along the normal. The symbols k11, k12, k13 and k33 are the elastic stiffness constants C₁₁, C₁₂, C₁₃ and C₃₃. The elastic energy per volume is taken as

u = (k11 + k12)·ep² + 2·k13·ep·ez + k33·ez²/2.

The normal stress is the derivative ∂u/∂ez at fixed ep, and the film is assumed to carry no stress along its normal. The theorems take all four stiffness constants and the in-plane strain ep to be positive.
-/

open Real

namespace ElasticEnergyOfABiaxiallyStrained

/-- The derivative of the elastic energy per volume with respect to the normal strain ez, which is the normal stress, is zero at ez = −2·k13·ep/k33. -/
theorem normal_stress_vanishes_at_relaxed_normal_strain (k11 k12 k13 k33 ep : ℝ) (hk11 : 0 < k11) (hk12 : 0 < k12) (hk13 : 0 < k13)
    (hk33 : 0 < k33) (hep : 0 < ep) :
    deriv (fun ez ↦ (k11 + k12) * ep ^ 2 + 2 * k13 * ep * ez + k33 * ez ^ 2 / 2) ((-2) * k13 * ep / k33) = 0 := by
  have hder : HasDerivAt (fun ez ↦ (k11 + k12) * ep ^ 2 + 2 * k13 * ep * ez + k33 * ez ^ 2 / 2) _ ((-2) * k13 * ep / k33) :=
    (((hasDerivAt_id' _).const_mul (2 * k13 * ep)).const_add ((k11 + k12) * ep ^ 2)).fun_add ((((hasDerivAt_id' _).fun_pow 2).const_mul k33).div_const 2)
  rw [hder.deriv]
  grind

/-- At the normal strain ez = −2·k13·ep/k33, the elastic energy per volume equals M·ep², with the biaxial modulus M = k11 + k12 − 2·k13²/k33. -/
theorem relaxed_elastic_energy_eq_biaxial_modulus_mul_strain_sq (k11 k12 k13 k33 ep : ℝ) (hk11 : 0 < k11) (hk12 : 0 < k12) (hk13 : 0 < k13)
    (hk33 : 0 < k33) (hep : 0 < ep) :
    (k11 + k12) * ep ^ 2 + 2 * k13 * ep * ((-2) * k13 * ep / k33) + k33 * ((-2) * k13 * ep / k33) ^ 2 / 2 = (k11 + k12 - 2 * k13 ^ 2 / k33) * ep ^ 2 := by
  field_simp
  ring

end ElasticEnergyOfABiaxiallyStrained
